import Mathlib

/-!
# The MYEGA viscosity law: fragility and activation energies

The viscosity η (in Pa s) of a liquid follows the Adam–Gibbs relation ln η = ln η∞ + B/(TS), with configurational entropy S ∝ exp(−H/kT). This gives the MYEGA law log₁₀ η = As + Ds·x·exp(cs·(x − 1)). Here x = Tg/T, η(Tg) = 10¹², As = log₁₀ η∞ (taken positive), Ds = 12 − As and cs = H/(kTg) = ms/Ds − 1. The fragility ms is d(log₁₀ η)/dx at Tg, u is H/(kT), and Ered is E/(kTg) with the activation energy E = k·d(ln η)/d(1/T).

The Vogel–Fulcher–Tammann (VFT) law instead has S ∝ 1 − T₀/T, with zz = T₀/Tg. A Kissinger plot shows ln(Φ/T²) against 1/T at the peaks of first-order crystallisation with heating rate Φ and rate constant ∝ 1/η.
-/

open Real

namespace TheMyegaViscosityLawFragilityAnd

/-- The exponential exp(−H/kT) exceeds the two-state fraction of broken constraints, 1/(1 + exp(H/kT)), by the factor 1 + exp(−H/kT). -/
theorem boltzmann_factor_over_broken_fraction (u : ℝ) (hu : 0 < u) :
    exp (-u) * (1 + exp u) = 1 + exp (-u) := by
  simp only [Real.exp_add, Real.exp_sub, Real.exp_neg]
  field_simp
  ring

/-- At the glass transition temperature, the MYEGA law gives log₁₀ η = 12. -/
theorem myega_log_viscosity_at_tg (As ms : ℝ) (hAs : 0 < As) (hms : 0 < ms) (hne : 12 - As ≠ 0) :
    As + (12 - As) * 1 * exp ((ms / (12 - As) - 1) * (1 - 1)) = 12 := by
  norm_num

/-- The derivative of the MYEGA log₁₀ η with respect to cs, at fixed temperature, is Ds·x·(x − 1)·exp(cs·(x − 1)). -/
theorem deriv_myega_log_viscosity_wrt_cs (x As Ds cs : ℝ) (hx : 0 < x) (hAs : 0 < As) (hDs : 0 < Ds) (hcs : 0 < cs) :
    deriv (fun cs ↦ As + Ds * x * exp (cs * (x - 1))) cs = Ds * x * (x - 1) * exp (cs * (x - 1)) := by
  have hder : HasDerivAt (fun cs ↦ As + Ds * x * exp (cs * (x - 1))) _ cs :=
    (((hasDerivAt_id' _).mul_const (x - 1)).exp.const_mul (Ds * x)).const_add As
  rw [hder.deriv]
  ring

/-- The VFT law with T₀/Tg = cs/(1 + cs) has the slope Ds·(1 + cs) with respect to Tg/T at the glass transition temperature. -/
theorem vft_slope_at_tg (As Ds cs : ℝ) (hAs : 0 < As) (hDs : 0 < Ds) (hcs : 0 < cs)
    (hne : 1 / 1 - cs / (1 + cs) ≠ 0) :
    deriv (fun x ↦ As + Ds * (1 - cs / (1 + cs)) / (1 / x - cs / (1 + cs))) 1 = Ds * (1 + cs) := by
  have hder : HasDerivAt (fun x ↦ As + Ds * (1 - cs / (1 + cs)) / (1 / x - cs / (1 + cs))) _ 1 :=
    ((hasDerivAt_const _ (Ds * (1 - cs / (1 + cs)))).fun_div (((hasDerivAt_const _ 1).fun_div (hasDerivAt_id' _) (by positivity)).sub_const (cs / (1 + cs))) (by positivity)).const_add As
  rw [hder.deriv]
  field_simp
  ring

/-- At the temperature T₀ = Tg·cs/(1 + cs), where the VFT law diverges, the MYEGA law gives log₁₀ η = As + e·Ds·(1 + 1/cs). -/
theorem myega_log_viscosity_at_vft_divergence (As Ds cs zz : ℝ) (hAs : 0 < As) (hDs : 0 < Ds) (hcs : 0 < cs) (ezz : zz = cs / (1 + cs)) :
    As + Ds * (1 / zz) * exp (cs * (1 / zz - 1)) = As + exp 1 * Ds * (1 + 1 / cs) := by
  subst ezz
  field_simp
  ring

/-- The slope of the MYEGA log₁₀ η with respect to Tg/T, multiplied by ln 10, is the activation energy of viscosity in units of kTg, ln 10·Ds·(1 + cs·x)·exp(cs·(x − 1)). -/
theorem activation_energy_from_myega_slope (x As Ds cs Ered : ℝ) (hx : 0 < x) (hAs : 0 < As) (hDs : 0 < Ds) (hcs : 0 < cs)
    (eEred : Ered = log 10 * Ds * (1 + cs * x) * exp (cs * (x - 1))) :
    log 10 * deriv (fun x ↦ As + Ds * x * exp (cs * (x - 1))) x = Ered := by
  subst eEred
  have hder : HasDerivAt (fun x ↦ As + Ds * x * exp (cs * (x - 1))) _ x :=
    (((hasDerivAt_id' _).const_mul Ds).fun_mul (((hasDerivAt_id' _).sub_const 1).const_mul cs).exp).const_add As
  rw [hder.deriv]
  ring

/-- The derivative of ln η + ln Ered with respect to Tg/T, which is the local activation energy of the Kissinger plot in units of kTg, equals Ered + cs·(2 + cs·x)/(1 + cs·x). -/
theorem kissinger_activation_energy (x As Ds cs Ered : ℝ) (hx : 0 < x) (hAs : 0 < As) (hDs : 0 < Ds) (hcs : 0 < cs)
    (eEred : Ered = log 10 * Ds * (1 + cs * x) * exp (cs * (x - 1))) :
    deriv (fun x ↦ log 10 * (As + Ds * x * exp (cs * (x - 1))) + log (log 10 * Ds * (1 + cs * x) * exp (cs * (x - 1)))) x = Ered + cs * (2 + cs * x) / (1 + cs * x) := by
  subst eEred
  have hder : HasDerivAt (fun x ↦ log 10 * (As + Ds * x * exp (cs * (x - 1))) + log (log 10 * Ds * (1 + cs * x) * exp (cs * (x - 1)))) _ x :=
    (((((hasDerivAt_id' _).const_mul Ds).fun_mul (((hasDerivAt_id' _).sub_const 1).const_mul cs).exp).const_add As).const_mul (log 10)).fun_add ((((((hasDerivAt_id' _).const_mul cs).const_add 1).const_mul (log 10 * Ds)).fun_mul (((hasDerivAt_id' _).sub_const 1).const_mul cs).exp).log (by positivity))
  rw [hder.deriv]
  field_simp
  ring

end TheMyegaViscosityLawFragilityAnd
